import Mathlib

/-!
# Occupation of a deep level during a minority-carrier injection pulse

A deep level in the p-type base of an n⁺p silicon diode captures electrons and holes during an injection pulse. The electron and hole densities n and p are uniform and constant, and emission is neglected. With capture coefficients cₙ and cₚ, a = cₙn is the rate at which an empty trap captures an electron, and b = cₚp is the rate at which a filled trap captures a hole. The fraction f of traps occupied by an electron then obeys the rate equation df/dt = a(1 − f) − bf.

Here t is the time since the pulse began (the pulse length), and f0 is the initial occupation. gen = a/(a + b) + (f0 − a/(a + b))·exp(−(a + b)t) is the general expression for the occupation, and occ = a/(a + b)·(1 − exp(−(a + b)t)) is the occupation of initially empty traps.
-/

open Real

namespace OccupationOfADeepLevelDuring

/-- For positive capture rates, time and initial occupation, the time derivative of the general occupation gen equals the filling by electron capture, a(1 − gen), minus the emptying by hole capture, b·gen. -/
theorem general_occupation_satisfies_rate_equation (a b t f0 gen : ℝ) (ha : 0 < a) (hb : 0 < b) (ht : 0 < t) (hf0 : 0 < f0)
    (egen : gen = a / (a + b) + (f0 - a / (a + b)) * exp ((-(a + b)) * t)) :
    deriv (fun t ↦ a / (a + b) + (f0 - a / (a + b)) * exp ((-(a + b)) * t)) t = a * (1 - gen) - b * gen := by
  subst egen
  have hder : HasDerivAt (fun t ↦ a / (a + b) + (f0 - a / (a + b)) * exp ((-(a + b)) * t)) _ t :=
    (((hasDerivAt_id' _).const_mul (-(a + b))).exp.const_mul (f0 - a / (a + b))).const_add (a / (a + b))
  rw [hder.deriv]
  field_simp
  ring

/-- For positive capture rates and positive f0, the general expression for the occupation takes the value f0 at the start of the pulse. -/
theorem general_occupation_at_time_zero_eq_initial (a b f0 : ℝ) (ha : 0 < a) (hb : 0 < b) (hf0 : 0 < f0) :
    a / (a + b) + (f0 - a / (a + b)) * exp ((-(a + b)) * 0) = f0 := by
  norm_num

/-- With the initial occupation set to zero, the general expression for the occupation reduces to occ = a/(a + b)·(1 − exp(−(a + b)t)). -/
theorem occupation_of_initially_empty_traps (a b t occ : ℝ) (ha : 0 < a) (hb : 0 < b) (ht : 0 < t)
    (eocc : occ = a / (a + b) * (1 - exp ((-(a + b)) * t))) :
    a / (a + b) + (0 - a / (a + b)) * exp ((-(a + b)) * t) = occ := by
  subst eocc
  ring

/-- For initially empty traps, the fraction 1 − occ left unfilled after a pulse of length t is the sum of b/(a + b), which is independent of the pulse length, and the decaying term a/(a + b)·exp(−(a + b)t). -/
theorem unfilled_fraction_eq_constant_plus_decaying_term (a b t occ : ℝ) (ha : 0 < a) (hb : 0 < b) (ht : 0 < t)
    (eocc : occ = a / (a + b) * (1 - exp ((-(a + b)) * t))) :
    1 - occ = b / (a + b) + a / (a + b) * exp ((-(a + b)) * t) := by
  subst eocc
  field_simp
  ring

end OccupationOfADeepLevelDuring
